import Mathlib

/-!
# Work function response of a depolarising dipole layer: K on Pt(111)

Potassium on Pt(111) is modelled as an infinite planar lattice of identical outward point dipoles, each responding linearly to the others' field. They lower the work function Φ from its fixed clean value by D = q·y/(1+x), where x = k·b·y^(3/2) (Topping formula, taken as given). Here y is the number of adatoms per area, q = e·p₀/ε₀ (e: elementary charge, p₀: isolated moment, ε₀: vacuum permittivity), b the polarisability volume, and k = y^(−3/2)·Σρ⁻³ the dimensionless lattice sum over distances ρ to other sites. Depolarisation removes the fraction w = x/(1+x) of each moment.

In the last two theorems, x, w and D describe the initial state, and g is a factor multiplying x. In the strain theorem, y instead denotes the stretch factor 1+u for isotropic in-plane strain u, which divides the density by y² and x by y³.
-/

open Real

namespace WorkFunctionResponseOfADepolarising

/-- The logarithmic derivative of the work function lowering D with respect to the adatom density y, y·∂(ln D)/∂y, equals (2−x)/(2(1+x)), where x = k·b·y^(3/2). -/
theorem log_derivative_of_lowering_wrt_density (q b k y : ℝ) (hq : 0 < q) (hb : 0 < b) (hk : 0 < k) (hy : 0 < y) :
    y * deriv (fun y ↦ log (q * y / (1 + k * b * (√y) ^ 3))) y = (2 - k * b * (√y) ^ 3) / (2 * (1 + k * b * (√y) ^ 3)) := by
  have hder : HasDerivAt (fun y ↦ log (q * y / (1 + k * b * (√y) ^ 3))) _ y :=
    (((hasDerivAt_id' _).const_mul q).fun_div (((((hasDerivAt_id' _).sqrt (by positivity)).fun_pow 3).const_mul (k * b)).const_add 1) (by positivity)).log (by positivity)
  rw [hder.deriv]
  grind

/-- The logarithmic derivative of the lowering D with respect to the polarisability volume b, b·∂(ln D)/∂b, equals −x/(1+x), which is minus the fraction of the moment lost by depolarisation. -/
theorem log_derivative_of_lowering_wrt_polarisability (q b k y : ℝ) (hq : 0 < q) (hb : 0 < b) (hk : 0 < k) (hy : 0 < y) :
    b * deriv (fun b ↦ log (q * y / (1 + k * b * (√y) ^ 3))) b = (-k) * b * (√y) ^ 3 / (1 + k * b * (√y) ^ 3) := by
  have hder : HasDerivAt (fun b ↦ log (q * y / (1 + k * b * (√y) ^ 3))) _ b :=
    ((hasDerivAt_const _ (q * y)).fun_div ((((hasDerivAt_id' _).const_mul k).mul_const ((√y) ^ 3)).const_add 1) (by positivity)).log (by positivity)
  rw [hder.deriv]
  field_simp
  ring

/-- When the depolarisation parameter x is multiplied by g at fixed isolated moment and density, the relative work function change δΦ/D = 1 − (1+x)/(1+g·x) equals w(g−1)/(1+w(g−1)), with w = x/(1+x). -/
theorem finite_response_to_scaled_depolarisation (x g : ℝ) (hx : 0 < x) (hg : 0 < g) (hne : 1 + x / (1 + x) * (g - 1) ≠ 0) :
    1 - (1 + x) / (1 + g * x) = x / (1 + x) * (g - 1) / (1 + x / (1 + x) * (g - 1)) := by
  grind

/-- For a layer stretched in its plane by the factor y at fixed isolated moment, polarisability and lattice shape, the relative work function change δΦ/D = 1 − (1+x)/(y²(1+x/y³)) has the derivative 2(1 − 3w/2) with respect to y at y = 1, with w = x/(1+x). -/
theorem first_order_response_to_in_plane_strain (x : ℝ) (hx : 0 < x) :
    deriv (fun y ↦ 1 - (1 + x) / (y ^ 2 * (1 + x / y ^ 3))) 1 = 2 * (1 - 3 * x / (2 * (1 + x))) := by
  have hder : HasDerivAt (fun y ↦ 1 - (1 + x) / (y ^ 2 * (1 + x / y ^ 3))) _ 1 :=
    ((hasDerivAt_const _ (1 + x)).fun_div (((hasDerivAt_id' _).fun_pow 2).fun_mul (((hasDerivAt_const _ x).fun_div ((hasDerivAt_id' _).fun_pow 3) (by positivity)).const_add 1)) (by positivity)).const_sub 1
  rw [hder.deriv]
  field_simp
  ring

end WorkFunctionResponseOfADepolarising
